import Mathlib

/-!
# Spin current and tilt force in an antiferromagnetic film

In an insulating antiferromagnetic film, the unit Néel vector n = (cos th cos φ, cos th sin φ, sin th) depends on the position x across the film and on time. The z axis is the easy axis, there is no anisotropy in the xy plane, and a magnetic field of magnitude B points along −z. Here th is the elevation angle out of the xy plane, v = ∂φ/∂t and p = ∂φ/∂x. The inertia density is rho, and w = g_e μ_B B/ħ with g-factor g_e > 0. The stiffness As and the easy-axis constant Ku enter the Lagrangian density as −As |∂n/∂x|² and +Ku n_z². All seven quantities are taken as positive. The Lagrangian density without its terms in the derivatives of th is (rho/2) cos²th (v + w)² − As cos²th p² + Ku sin²th.
-/

open Real

namespace SpinCurrentAndTiltForceIn

/-- The derivative of the Lagrangian density with respect to the phase gradient p is −2 As cos²th p. This is the current along x of the spin component along z. -/
theorem spin_current_from_phase_gradient (rho w As Ku th v p : ℝ) (hrho : 0 < rho) (hw : 0 < w) (hAs : 0 < As) (hKu : 0 < Ku)
    (hth : 0 < th) (hv : 0 < v) (hp : 0 < p) :
    deriv (fun p ↦ rho / 2 * (cos th) ^ 2 * (v + w) ^ 2 - As * (cos th) ^ 2 * p ^ 2 + Ku * (sin th) ^ 2) p = (-2) * As * (cos th) ^ 2 * p := by
  have hder : HasDerivAt (fun p ↦ rho / 2 * (cos th) ^ 2 * (v + w) ^ 2 - As * (cos th) ^ 2 * p ^ 2 + Ku * (sin th) ^ 2) _ p :=
    ((((hasDerivAt_id' _).fun_pow 2).const_mul (As * (cos th) ^ 2)).const_sub (rho / 2 * (cos th) ^ 2 * (v + w) ^ 2)).add_const (Ku * (sin th) ^ 2)
  rw [hder.deriv]
  ring

/-- The derivative of the Lagrangian density with respect to the elevation angle th, at fixed v and p, is −sin th cos th (rho (v + w)² − 2 Ku − 2 As p²). -/
theorem lagrangian_derivative_wrt_elevation_angle (rho w As Ku th v p : ℝ) (hrho : 0 < rho) (hw : 0 < w) (hAs : 0 < As) (hKu : 0 < Ku)
    (hth : 0 < th) (hv : 0 < v) (hp : 0 < p) :
    deriv (fun th ↦ rho / 2 * (cos th) ^ 2 * (v + w) ^ 2 - As * (cos th) ^ 2 * p ^ 2 + Ku * (sin th) ^ 2) th = (-sin th) * cos th * (rho * (v + w) ^ 2 - 2 * Ku - 2 * As * p ^ 2) := by
  have hder : HasDerivAt (fun th ↦ rho / 2 * (cos th) ^ 2 * (v + w) ^ 2 - As * (cos th) ^ 2 * p ^ 2 + Ku * (sin th) ^ 2) _ th :=
    (((((hasDerivAt_id' _).cos.fun_pow 2).const_mul (rho / 2)).mul_const ((v + w) ^ 2)).fun_sub ((((hasDerivAt_id' _).cos.fun_pow 2).const_mul As).mul_const (p ^ 2))).fun_add (((hasDerivAt_id' _).sin.fun_pow 2).const_mul Ku)
  rw [hder.deriv]
  ring

end SpinCurrentAndTiltForceIn
